import Mathlib

/-!
# Critical island size and hop prefactor from island densities of Pt on Pt(111)

Pt is deposited on Pt(111) and islands are counted at saturation. Assume no re-evaporation, equilibrated subcritical clusters, and adatom loss mainly to immobile two-dimensional islands. Adatoms hop at rate Γ = ν·exp(−E_d/kT), with prefactor ν, barrier E_d and Boltzmann constant k.

The island density per site n then scales as flux to the power q/(q+2), where q is the critical island size, treated as real. The variable z denotes this flux exponent.

For critical size 1, n³ ∝ flux/Γ. Runs A and C share flux and model parameters, and have temperatures ta and tc and densities n_A and n_C. With x = ln n_A and y = ln n_C, this gives E_d/(k·ta) = 3(y−x)/((1/tc−1/ta)·ta). Up to an additive constant, ln ν is therefore −3x + 3(y−x)/((1/tc−1/ta)·ta).
-/

open Real

namespace CriticalIslandSizeAndHopPrefactor

/-- For a positive critical size q, inserting the flux exponent z = q/(q+2) into 2z/(1−z) gives back q. -/
theorem critical_size_recovered_from_flux_exponent (q : ℝ) (hq : 0 < q) (hne : 1 - q / (q + 2) ≠ 0) :
    2 * (q / (q + 2)) / (1 - q / (q + 2)) = q := by
  field_simp
  ring

/-- For a positive flux exponent z ≠ 1, the inferred critical size 2z/(1−z) has derivative 2/(1−z)² with respect to z. -/
theorem deriv_critical_size_wrt_flux_exponent (z : ℝ) (hz : 0 < z) (hne : 1 - z ≠ 0) (hne1 : (1 - z) ^ 2 ≠ 0) :
    deriv (fun z ↦ 2 * z / (1 - z)) z = 2 / (1 - z) ^ 2 := by
  have hder : HasDerivAt (fun z ↦ 2 * z / (1 - z)) _ z :=
    ((hasDerivAt_id' _).const_mul 2).fun_div ((hasDerivAt_id' _).const_sub 1) hne
  rw [hder.deriv]
  ring

/-- For distinct positive temperatures ta and tc, the squared partial derivatives of the expression for ln ν with respect to x = ln n_A and y = ln n_C sum to 9((1+g)² + g²), where g = tc/(ta−tc). -/
theorem sum_sq_partials_of_log_prefactor (x y tc ta : ℝ) (htc : 0 < tc) (hta : 0 < ta) (hne : (1 / tc - 1 / ta) * ta ≠ 0)
    (hne1 : ta - tc ≠ 0) :
    (deriv (fun x ↦ (-3) * x + 3 * (y - x) / ((1 / tc - 1 / ta) * ta)) x) ^ 2 + (deriv (fun y ↦ (-3) * x + 3 * (y - x) / ((1 / tc - 1 / ta) * ta)) y) ^ 2 = 9 * ((1 + tc / (ta - tc)) ^ 2 + (tc / (ta - tc)) ^ 2) := by
  have hder1 : HasDerivAt (fun x ↦ (-3) * x + 3 * (y - x) / ((1 / tc - 1 / ta) * ta)) _ x :=
    ((hasDerivAt_id' _).const_mul (-3)).fun_add ((((hasDerivAt_id' _).const_sub y).const_mul 3).div_const ((1 / tc - 1 / ta) * ta))
  have hder2 : HasDerivAt (fun y ↦ (-3) * x + 3 * (y - x) / ((1 / tc - 1 / ta) * ta)) _ y :=
    ((((hasDerivAt_id' _).sub_const x).const_mul 3).div_const ((1 / tc - 1 / ta) * ta)).const_add ((-3) * x)
  rw [hder1.deriv, hder2.deriv]
  field_simp
  ring

end CriticalIslandSizeAndHopPrefactor
